import Mathlib

/-!
# Trilinear mode coupling and the transition to a polar phase

In a model of a polar HfO₂ crystal, x, y and p are the amplitudes of an antipolar, a nonpolar and a polar mode. The polar terms of the free energy per cell are A p²/2 + g p x y, with stiffness A > 0 and trilinear coupling g. With p at its stationary value, the energy is a(x² + y²)/2 + b(x⁴ + y⁴)/4 + k x²y²/2 + d(x² + y²)³/6, where b, d > 0 and k, which includes −g²/A, may have either sign. The total is r = x² + y². If k < −b, the energy at x² = y² is a r/2 − w r²/4 + d r³/6 with w = −(b + k)/2 > 0; at a = 3w²/(16d) it has a barrier at r = w/(4d). For unequal modes, a is replaced by a − s for x and a + s for y, with s > 0.
-/

open Real

namespace TrilinearModeCouplingAndTheTransition

/-- The polar terms A p²/2 + g p x y equal a square in p, centred at −g x y/A, minus g²x²y²/(2A). -/
theorem polar_energy_complete_square (x y p g A : ℝ) (hA : 0 < A) :
    A * p ^ 2 / 2 + g * p * x * y = A / 2 * (p + g * x * y / A) ^ 2 - g ^ 2 * x ^ 2 * y ^ 2 / (2 * A) := by
  field_simp
  ring

/-- At fixed x and y, the derivative of the polar terms with respect to p is zero at p = −g x y/A. -/
theorem polar_energy_stationary_at_induced_amplitude (x y g A : ℝ) (hA : 0 < A) :
    deriv (fun p ↦ A * p ^ 2 / 2 + g * p * x * y) ((-g) * x * y / A) = 0 := by
  have hder : HasDerivAt (fun p ↦ A * p ^ 2 / 2 + g * p * x * y) _ ((-g) * x * y / A) :=
    ((((hasDerivAt_id' _).fun_pow 2).const_mul A).div_const 2).fun_add ((((hasDerivAt_id' _).const_mul g).mul_const x).mul_const y)
  rw [hder.deriv]
  grind

/-- For positive b and k, the fourth-order energy of the modes x and y is a sum of two terms, one in (x² + y²)² with coefficient (b + k)/8 and one in (x² − y²)² with coefficient (b − k)/8. -/
theorem quartic_energy_in_sum_and_difference_of_squares (x y b k : ℝ) (hb : 0 < b) (hk : 0 < k) :
    b / 4 * (x ^ 4 + y ^ 4) + k * x ^ 2 * y ^ 2 / 2 = (b + k) / 8 * (x ^ 2 + y ^ 2) ^ 2 + (b - k) / 8 * (x ^ 2 - y ^ 2) ^ 2 := by
  ring

/-- At a = 3w²/(16d), the energy for x² = y² equals (d/6) r (r − 3w/(4d))² for every r > 0. -/
theorem equal_mode_energy_factorization_at_transition (d w r : ℝ) (hd : 0 < d) (hw : 0 < w) (hr : 0 < r) :
    3 * w ^ 2 / (32 * d) * r - w * r ^ 2 / 4 + d * r ^ 3 / 6 = d / 6 * r * (r - 3 * w / (4 * d)) ^ 2 := by
  field_simp
  ring

/-- For positive b, k and s with b ≠ k, the terms −s + b r and (b + k) r/2 are equal at r = 2s/(b − k). They are the parts in which 2 dF/dr, with F the energy, differs between the state with x alone and the state with both x and y. -/
theorem one_mode_and_two_mode_slope_terms_agree (b k s : ℝ) (hb : 0 < b) (hk : 0 < k) (hs : 0 < s) (hne : b - k ≠ 0) :
    (-s) + b * 2 * s / (b - k) = (b + k) / 2 * 2 * s / (b - k) := by
  field_simp
  ring

/-- At a = 3w²/(16d), the energy for x² = y² has the value w³/(96d²) at r = w/(4d). -/
theorem equal_mode_energy_at_barrier_position (d w : ℝ) (hd : 0 < d) (hw : 0 < w) :
    3 * w ^ 2 / (32 * d) * (w / (4 * d)) - w * (w / (4 * d)) ^ 2 / 4 + d * (w / (4 * d)) ^ 3 / 6 = w ^ 3 / (96 * d ^ 2) := by
  field_simp
  ring

end TrilinearModeCouplingAndTheTransition
